import Mathlib

/-!
# Alternating terrace widths for two kinds of step on etched c-plane GaN

In this model of etched c-plane GaN, straight parallel receding steps alternate between kinds A and B. A step's speed (vA, vB) is its forward coefficient (aA, aB) times the terrace width ahead plus its backward coefficient (bA, bB) times the width behind. The terraces ahead of A and B have widths L(1−y) and L(1+y); L is the mean width and t is time.

The mean coefficients are aa and bb, with d=aa−bb>0 and sg=aa+bb. Writing aA=aa+α, aB=aa−α, bA=bb+β, bB=bb−β defines eta=(α+β)/d and mu=(α−β)/d. Further, om=sg−d·eta·mu is the steady speed divided by L. Mm is the coefficient of sin²q in the characteristic equation for displacement waves with phase q per step, and Gg is the factor by which alternation multiplies long-wave damping. Common-factor kinetics means α=ep·aa and β=ep·bb.
-/

open Real

namespace AlternatingTerraceWidthsForTwoKinds

/-- The speed of an A step minus that of a B step, divided by the mean terrace width, equals −2d(y − eta). -/
theorem speed_difference_proportional_to_y_sub_eta (d sg L eta mu y aa aA bb bA vA aB bB vB : ℝ) (hd : 0 < d) (hsg : 0 < sg) (hL : 0 < L)
    (eaa : aa = (sg + d) / 2) (eaA : aA = aa + d * (eta + mu) / 2) (ebb : bb = (sg - d) / 2)
    (ebA : bA = bb + d * (eta - mu) / 2) (evA : vA = aA * L * (1 - y) + bA * L * (1 + y))
    (eaB : aB = aa - d * (eta + mu) / 2) (ebB : bB = bb - d * (eta - mu) / 2)
    (evB : vB = aB * L * (1 + y) + bB * L * (1 - y)) :
    (-(vB - vA)) / L = (-2) * d * (y - eta) := by
  subst evB ebB eaB evA ebA ebb eaA eaa
  field_simp
  ring

/-- For t > 0, the width alternation y(t) = eta·(1 − exp(−2dt)) satisfies the relaxation equation y′ = −2d(y − eta). -/
theorem exponential_approach_solves_width_relaxation (d t eta : ℝ) (hd : 0 < d) (ht : 0 < t) :
    deriv (fun t ↦ eta * (1 - exp ((-2) * d * t))) t = (-2) * d * (eta * (1 - exp ((-2) * d * t)) - eta) := by
  have hder : HasDerivAt (fun t ↦ eta * (1 - exp ((-2) * d * t))) _ t :=
    (((hasDerivAt_id' _).const_mul ((-2) * d)).exp.const_sub 1).const_mul eta
  rw [hder.deriv]
  ring

/-- The product of the forward coefficients minus the product of the backward coefficients equals d·om. -/
theorem difference_of_coefficient_products_eq_d_mul_om (d sg eta mu aa aA aB bb bA bB om : ℝ) (hd : 0 < d) (hsg : 0 < sg)
    (eaa : aa = (sg + d) / 2) (eaA : aA = aa + d * (eta + mu) / 2)
    (eaB : aB = aa - d * (eta + mu) / 2) (ebb : bb = (sg - d) / 2)
    (ebA : bA = bb + d * (eta - mu) / 2) (ebB : bB = bb - d * (eta - mu) / 2)
    (eom : om = sg - d * eta * mu) :
    aA * aB - bA * bB = d * om := by
  subst eom ebB ebA ebb eaB eaA eaa
  ring

end AlternatingTerraceWidthsForTwoKinds
